import Mathlib

/-!
# Threshold and current-factor mismatch in transistor pairs

Two n-channel transistors in saturation differ slightly in threshold voltage or current factor. For the threshold, the drain current follows a model joining weak and strong inversion: Im = 2·be·m²·Lm² with Lm = ln(1 + exp((VG − VT)/(2m))). Here be is the current factor, VG the gate-source voltage, VT the threshold voltage, and m the slope factor times the thermal voltage kBT/q.

For the current factor, the transistors form a differential pair with equal thresholds and obey the square law, current = current factor × overdrive²/2. Transistor 1 has overdrive a, and the current factor of transistor 2 is 1 + y times that of transistor 1. At equal currents, the input offset voltage (gate-source voltage of transistor 2 minus that of transistor 1) is a(1/√(1 + y) − 1).
-/

open Real

namespace ThresholdAndCurrentFactorMismatchIn

/-- In the model joining weak and strong inversion, the derivative of the logarithm of the drain current with respect to the threshold voltage is −gm/Im. Here gm is the transconductance, the derivative of the drain current with respect to the gate-source voltage. -/
theorem deriv_log_current_threshold_eq_neg_gm_div_current (be VG VT m Lm Im : ℝ) (hbe : 0 < be) (hVG : 0 < VG) (hVT : 0 < VT) (hm : 0 < m)
    (hne : Im ≠ 0) (eLm : Lm = log (1 + exp ((VG - VT) / (2 * m))))
    (eIm : Im = be * 2 * m ^ 2 * Lm ^ 2) :
    deriv (fun VT ↦ log (be * 2 * m ^ 2 * (log (1 + exp ((VG - VT) / (2 * m)))) ^ 2)) VT = (-deriv (fun VG ↦ be * 2 * m ^ 2 * (log (1 + exp ((VG - VT) / (2 * m)))) ^ 2) VG) / Im := by
  subst eIm eLm
  have hder1 : HasDerivAt (fun VT ↦ log (be * 2 * m ^ 2 * (log (1 + exp ((VG - VT) / (2 * m)))) ^ 2)) _ VT :=
    (((((((hasDerivAt_id' _).const_sub VG).div_const (2 * m)).exp.const_add 1).log (by positivity)).fun_pow 2).const_mul (be * 2 * m ^ 2)).log (by positivity)
  have hder2 : HasDerivAt (fun VG ↦ be * 2 * m ^ 2 * (log (1 + exp ((VG - VT) / (2 * m)))) ^ 2) _ VG :=
    ((((((hasDerivAt_id' _).sub_const VT).div_const (2 * m)).exp.const_add 1).log (by positivity)).fun_pow 2).const_mul (be * 2 * m ^ 2)
  rw [hder1.deriv, hder2.deriv]
  ring

/-- For the square-law pair, the derivative of the input offset voltage with respect to the relative current-factor difference y, taken at y = 0, is minus half the overdrive a. -/
theorem deriv_offset_current_factor_eq_neg_half_overdrive (a : ℝ) (ha : 0 < a) (hne : √(1 + 0) ≠ 0) :
    deriv (fun y ↦ a * (1 / √(1 + y) - 1)) 0 = (-a) / 2 := by
  have hder : HasDerivAt (fun y ↦ a * (1 / √(1 + y) - 1)) _ 0 :=
    (((hasDerivAt_const _ 1).fun_div (((hasDerivAt_id' _).const_add 1).sqrt (by positivity)) (by positivity)).sub_const 1).const_mul a
  rw [hder.deriv]
  ring

end ThresholdAndCurrentFactorMismatchIn
